import Mathlib

/-!
# Energy bounds from the reduced Hamiltonian: identities for a harmonic quantum dot and an atom

In a planar parabolic trap, n electrons interact through the pair potential gg·|rᵢ−rⱼ|²/2; ħ, mass and trap frequency are 1. Theorems containing gg assume gg>0 (attraction). x1, x2, x3 are one Cartesian coordinate of electrons 1, 2, 3; Xc is their mean. The Hamiltonian sums the reduced Hamiltonian K = (h₁+h₂)/(n−1)+w₁₂ over pairs (h: one-electron term, w: interaction). Om stands for the internal frequency √(1+n·gg), sx for the relative frequency √(1+2(n−1)gg) of (n−1)K, and Sx for the sum of the lowest n spin-orbital energies at unit frequency. Taken as given are the ground-state energy E = 1+(Sx−1)Om, its lower bound B = n(1+sx)/2 from K, and its Slater-determinant upper bound U = √(Sx(1+(Sx−1)Om²)). For an atom in Hartree units, Zn is the nuclear charge and eta a trial orbital exponent in coordinates multiplied by n−1.
-/

open Real

namespace EnergyBoundsFromTheReducedHamiltonian

/-- For three electrons, along one coordinate, the potential terms of the reduced Hamiltonians of the three pairs add up to the total trap and interaction potential. -/
theorem three_electron_potential_eq_sum_of_pair_potentials (x1 x2 x3 gg : ℝ) (hgg : 0 < gg) :
    (x1 ^ 2 + x2 ^ 2) / (2 * (3 - 1)) + gg * (x1 - x2) ^ 2 / 2 + ((x1 ^ 2 + x3 ^ 2) / (2 * (3 - 1)) + gg * (x1 - x3) ^ 2 / 2) + ((x2 ^ 2 + x3 ^ 2) / (2 * (3 - 1)) + gg * (x2 - x3) ^ 2 / 2) = (x1 ^ 2 + x2 ^ 2 + x3 ^ 2) / 2 + gg * ((x1 - x2) ^ 2 + (x1 - x3) ^ 2 + (x2 - x3) ^ 2) / 2 := by
  ring

/-- Along one coordinate, the potential of (n−1)K is the sum of an oscillator potential of squared frequency 1 in (x1+x2)/√2 and one of squared frequency 1+2(n−1)gg in (x1−x2)/√2. -/
theorem pair_potential_separates_into_two_oscillators (x1 x2 gg n : ℝ) (hgg : 0 < gg) (hn : 0 < n) :
    (x1 ^ 2 + x2 ^ 2) / 2 + (n - 1) * gg * (x1 - x2) ^ 2 / 2 = ((x1 + x2) ^ 2 / 2 + (1 + 2 * (n - 1) * gg) * (x1 - x2) ^ 2 / 2) / 2 := by
  ring

/-- With ζ = (n−1)·eta, the number of pairs n(n−1)/2 times the pair expression (ζ²−2·Zn·ζ)/(n−1) + 5ζ/8 equals n(n−1)²/2 times the two-electron expression eta² − 2z·eta + 5·eta/8 with nuclear charge z = Zn/(n−1). -/
theorem atomic_pair_energy_expression_rescales (eta Zn n : ℝ) (heta : 0 < eta) (hZn : 0 < Zn) (hn : 0 < n) (hne : n - 1 ≠ 0) :
    n * (n - 1) / 2 * ((((n - 1) * eta) ^ 2 - 2 * Zn * (n - 1) * eta) / (n - 1) + 5 * (n - 1) * eta / 8) = n / 2 * (n - 1) ^ 2 * (eta ^ 2 - 2 * Zn / (n - 1) * eta + 5 * eta / 8) := by
  field_simp

/-- For three electrons, along one coordinate, the total potential is the centre-of-mass term 3·Xc²/2 plus an oscillator potential of squared frequency 1+3gg in the displacements from the centre of mass. -/
theorem three_electron_potential_splits_into_centre_of_mass_and_internal (x1 x2 x3 gg Xc : ℝ) (hgg : 0 < gg) (eXc : Xc = (x1 + x2 + x3) / 3) :
    (x1 ^ 2 + x2 ^ 2 + x3 ^ 2) / 2 + gg * ((x1 - x2) ^ 2 + (x1 - x3) ^ 2 + (x2 - x3) ^ 2) / 2 = 3 * Xc ^ 2 / 2 + (1 + 3 * gg) * ((x1 - Xc) ^ 2 + (x2 - Xc) ^ 2 + (x3 - Xc) ^ 2) / 2 := by
  subst eXc
  ring

/-- The difference E − B is the shell-filling term (Sx−n)·Om plus (n−1)·Om − (n−2)/2 − n·sx/2, which is the difference for spinless bosons, where Sx is replaced by n. -/
theorem gap_to_lower_bound_eq_shell_term_plus_boson_term (Om sx Sx n : ℝ) (hOm : 0 < Om) (hsx : 0 < sx) (hSx : 0 < Sx) (hn : 0 < n) :
    1 + (Sx - 1) * Om - n / 2 * (1 + sx) = (Sx - n) * Om + ((n - 1) * Om - (n - 2) / 2 - n * sx / 2) := by
  ring

/-- The mean of the squared pair frequencies 1 and 1+2(n−1)gg, with weights (n−2)/(2(n−1)) and n/(2(n−1)), is the squared internal frequency 1+n·gg. -/
theorem weighted_mean_of_squared_pair_frequencies (gg n : ℝ) (hgg : 0 < gg) (hn : 0 < n) (hne : 2 * (n - 1) ≠ 0) :
    (n - 2) / (2 * (n - 1)) + n / (2 * (n - 1)) * (1 + 2 * (n - 1) * gg) = 1 + n * gg := by
  grind

/-- The expressions for the squared determinant bound and the squared ground-state energy differ by U² − E² = (Sx−1)(1−Om)². -/
theorem upper_bound_squared_minus_energy_squared (Om Sx : ℝ) (hOm : 0 < Om) (hSx : 0 < Sx) :
    Sx * (1 + (Sx - 1) * Om ^ 2) - (1 + (Sx - 1) * Om) ^ 2 = (Sx - 1) * (1 - Om) ^ 2 := by
  ring

end EnergyBoundsFromTheReducedHamiltonian
